import Mathlib

/-!
# Steady drift and diffusion of dissolved metal through a solder joint

Metal atoms from a layer at x = 0 dissolve into solder and cross it to a sink plane at x = H, by diffusion and by electromigration together. The solute is dilute, the problem is one-dimensional and the state is steady. D is the diffusivity and v the drift speed, positive from the layer to the sink. The number of dissolved atoms per volume is held at cs next to the layer and at ca at the sink; conc is its value at position x. Js is the steady flux, in atoms per area and time, counted positive towards the sink.

P = v·H/D compares drift with diffusion, and q denotes the same ratio. f = Js·H/D is the scaled flux. B = q/(exp q − 1) is the ratio of the diffusive flux at the layer to the drift-free diffusion flux D·(cs − ca)/H.
-/

open Real

namespace SteadyDriftAndDiffusionOfDissolved

/-- At x = 0 the concentration profile takes the value cs. -/
theorem steady_profile_at_layer (D H v cs ca : ℝ) (hD : 0 < D) (hH : 0 < H) (hv : 0 < v) (hcs : 0 < cs) (hca : 0 < ca)
    (hne : exp (v * H / D) - 1 ≠ 0) :
    cs - (cs - ca) * (exp (v * 0 / D) - 1) / (exp (v * H / D) - 1) = cs := by
  norm_num

/-- At x = H the concentration profile takes the value ca. -/
theorem steady_profile_at_sink (D H v cs ca : ℝ) (hD : 0 < D) (hH : 0 < H) (hv : 0 < v) (hcs : 0 < cs) (hca : 0 < ca)
    (hne : exp (v * H / D) - 1 ≠ 0) :
    cs - (cs - ca) * (exp (v * H / D) - 1) / (exp (v * H / D) - 1) = ca := by
  field_simp
  ring

/-- The scaled flux f is the sum of the scaled diffusive flux at the layer, (cs − ca)·B, and the scaled drift flux there, cs·q. -/
theorem scaled_flux_eq_diffusion_add_drift (cs ca q B f : ℝ) (hcs : 0 < cs) (hca : 0 < ca) (hq : 0 < q) (hne : exp q - 1 ≠ 0)
    (hne1 : 1 - exp (-q) ≠ 0) (eB : B = q / (exp q - 1))
    (ef : f = q * (cs - ca * exp (-q)) / (1 - exp (-q))) :
    f = (cs - ca) * B + cs * q := by
  subst ef eB
  simp only [Real.exp_add, Real.exp_sub, Real.exp_neg]
  field_simp
  ring

/-- For q > 0, the derivative of B = q/(exp q − 1) with respect to q is (exp q − 1 − q·exp q)/(exp q − 1)². -/
theorem deriv_diffusion_factor (q : ℝ) (hq : 0 < q) (hne : exp q - 1 ≠ 0) (hne1 : (exp q - 1) ^ 2 ≠ 0) :
    deriv (fun q ↦ q / (exp q - 1)) q = (exp q - 1 - q * exp q) / (exp q - 1) ^ 2 := by
  have hder : HasDerivAt (fun q ↦ q / (exp q - 1)) _ q :=
    (hasDerivAt_id' _).fun_div ((hasDerivAt_id' _).exp.sub_const 1) hne
  rw [hder.deriv]
  ring

end SteadyDriftAndDiffusionOfDissolved
